import Mathlib

/-!
# Own and neighbour shares of the threshold shift in a row of NAND floating gates

An infinite row of NAND floating gates shares one control gate. Each floating gate has constant capacitances C_cg to the control gate, C_ch to its grounded channel and Cₓ to each nearest neighbour, and no others. The coupling ratio is r = Cₓ/(C_cg + C_ch). A charge Q placed n cells away shifts a cell's threshold by −wₙQ/C_cg, where (1 + 2r)wₙ − r(wₙ₋₁ + wₙ₊₁) equals 1 for n = 0 and 0 otherwise. The trial solution is wₙ = w₀p^|n|.

In the theorems, p is the weights' decay factor per cell (physically 0 < p < 1), p/(1−p)² stands for r, and (1−p)/(1+p) stands for w₀, the cell's own share of the shift when all floating gates carry equal charge. The variable x is r itself, and 1 − 1/√(1+4x) is the neighbours' share.
-/

open Real

namespace OwnAndNeighbourSharesOfThe

/-- For positive p ≠ 1 and r = p/(1−p)², the identity (1 + 2r)p = r(1 + p²) holds. This is the weight equation at n ≠ 0 for the trial solution, with the common factor w₀p^(|n|−1) removed. -/
theorem geometric_weights_satisfy_off_centre_equation (p : ℝ) (hp : 0 < p) (hne : (1 - p) ^ 2 ≠ 0) :
    (1 + 2 * p / (1 - p) ^ 2) * p = p / (1 - p) ^ 2 * (1 + p ^ 2) := by
  grind

/-- For positive p ≠ 1, r = p/(1−p)² and w₀ = (1−p)/(1+p), the trial solution satisfies the weight equation at n = 0: w₀(1 + 2r − 2rp) = 1. -/
theorem geometric_weights_satisfy_central_equation (p : ℝ) (hp : 0 < p) (hne : (1 - p) ^ 2 ≠ 0) :
    (1 - p) / (1 + p) * (1 + 2 * p / (1 - p) ^ 2 - 2 * p * p / (1 - p) ^ 2) = 1 := by
  grind

/-- For positive p ≠ 1, the own share w₀ = (1−p)/(1+p) and the coupling ratio r = p/(1−p)² satisfy w₀²(1 + 4r) = 1. -/
theorem own_share_squared_in_terms_of_coupling_ratio (p : ℝ) (hp : 0 < p) (hne : (1 - p) ^ 2 ≠ 0) :
    ((1 - p) / (1 + p)) ^ 2 * (1 + 4 * p / (1 - p) ^ 2) = 1 := by
  grind

/-- For positive p ≠ 1 and w₀ = (1−p)/(1+p), the expression 2w₀p/(1−p) equals 1 − w₀. For p < 1, this expression is the closed form of the neighbours' weights summed over both sides. -/
theorem neighbour_share_eq_one_sub_own_share (p : ℝ) (hp : 0 < p) (hne : 1 - p ≠ 0) :
    2 * ((1 - p) / (1 + p)) * p / (1 - p) = 1 - (1 - p) / (1 + p) := by
  field_simp
  ring

/-- At any coupling ratio x > 0, the derivative of the neighbours' share 1 − 1/√(1+4x) with respect to x is 2/(√(1+4x))³. -/
theorem neighbour_share_derivative_in_coupling_ratio (x : ℝ) (hx : 0 < x) :
    deriv (fun x ↦ 1 - 1 / √(1 + 4 * x)) x = 2 * (1 / (√(1 + 4 * x)) ^ 3) := by
  have hder : HasDerivAt (fun x ↦ 1 - 1 / √(1 + 4 * x)) _ x :=
    ((hasDerivAt_const _ 1).fun_div ((((hasDerivAt_id' _).const_mul 4).const_add 1).sqrt (by positivity)) (by positivity)).const_sub 1
  rw [hder.deriv]
  ring

end OwnAndNeighbourSharesOfThe
